import Mathlib

/-!
# Legendre and recurrence identities for the hyperpolarisability of a one-electron atom

A nonrelativistic electron, bound in the 1s state ψ₀ of a fixed point nucleus of charge Z, is perturbed by a uniform static electric field along z. In atomic units, with scaled radius ρ = Zr, the nth-order correction to the state is written fₙψ₀. Each fₙ solves an equation Dfₙ = source, where D = −½∇² + ∂/∂ρ in scaled coordinates. The sources are split into Legendre components. For l = 1,

D(ρᵐ cos θ) = {mρᵐ⁻¹ − ½[m(m+1) − 2]ρᵐ⁻²} cos θ.

In the theorems, x is cos θ, with θ measured from the z axis, and P2 and P3 are the Legendre polynomials of degrees 2 and 3 at x. The symbol k, treated as a real number, is the power of ρ whose coefficients are matched in the l = 1 part of the equation for f₃.
-/

open Real

namespace LegendreAndRecurrenceIdentitiesForThe

/-- The angular factor cos²θ in the second-order source equals 1/3 + (2/3)P₂, the sum of an l = 0 part and an l = 2 part. -/
theorem cos_sq_legendre_expansion (x P2 : ℝ) (eP2 : P2 = (3 * x ^ 2 - 1) / 2) :
    x ^ 2 = 1 / 3 + 2 * P2 / 3 := by
  subst eP2
  ring

/-- For k > 0, the factor ((k+2)(k+3) − 2)/(2(k+1)) equals (k+4)/2. This factor multiplies the coefficient of ρᵏ⁺² in the recurrence for the coefficient of ρᵏ⁺¹ in the l = 1 part of f₃. -/
theorem third_order_recurrence_factor_simplifies (k : ℝ) (hk : 0 < k) :
    ((k + 2) * (k + 3) - 2) / (2 * (k + 1)) = (k + 4) / 2 := by
  field_simp
  ring

end LegendreAndRecurrenceIdentitiesForThe
